import Mathlib

/-!
# Onset and initial growth of the current-induced base in a SiGe HBT

The uniformly doped collector of an npn SiGe heterojunction bipolar transistor carries an electron current density J at a fixed potential drop V. The model is one-dimensional. W is the collector thickness, ep its permittivity and v the saturated electron velocity, at which electrons drift wherever there are no holes. With donor density N and elementary charge q, the donor charge is cancelled by the electrons at J₀ = q·v·N. The field at the base edge of the hole-free collector vanishes at a higher current density J_K. Above J_K, holes fill a neutral layer next to the base, the current-induced base, whose field is set to zero; the rest of the collector carries the whole drop V. The symbol k stands for J_K − J₀, and gx for J − J_K.
-/

open Real

namespace OnsetAndInitialGrowthOfThe

/-- The expression for the field at the base edge of the hole-free collector is zero when the current density exceeds J₀ by 2·ep·v·V/W². -/
theorem base_edge_field_eq_zero_at_onset (W ep v V : ℝ) (hW : 0 < W) (hep : 0 < ep) (hv : 0 < v) (hV : 0 < V) :
    V / W - 2 * ep * v * V / W ^ 2 * W / (2 * ep * v) = 0 := by
  field_simp
  ring

/-- The expression W·(1 − √(k/(k + gx))) for the width of the current-induced base has the derivative W/(2·k) with respect to the excess current density gx at onset, gx = 0. -/
theorem deriv_induced_base_width_at_onset (W k : ℝ) (hW : 0 < W) (hk : 0 < k) (hne : k + 0 ≠ 0) :
    deriv (fun gx ↦ W * (1 - √(k / (k + gx)))) 0 = W / (2 * k) := by
  have hder : HasDerivAt (fun gx ↦ W * (1 - √(k / (k + gx)))) _ 0 :=
    ((((hasDerivAt_const _ k).fun_div ((hasDerivAt_id' _).const_add k) (by positivity)).sqrt (by positivity)).const_sub 1).const_mul W
  rw [hder.deriv]
  grind

end OnsetAndInitialGrowthOfThe
